import Mathlib

/-!
# Steady selectivity of a GaAs etch over an AlGaAs stop

A GaAs layer is etched down to an AlGaAs stop with aluminium fraction x of the group III atoms. Each aluminium atom reached by the etch blocks one surface site until ions clear it. Only open sites recede, and the stop is fully open at time t = 0.

An open site becomes blocked at the rate a, also written aa, and a blocked site is cleared at the rate k. The blocked fraction of sites at time t is theta. The stop has n group III atoms per volume and Ns group III sites per surface area. Its open surface recedes at the rate R0, that of GaAs at the rate RG. Selectivity is the recession rate of GaAs divided by that of the stop; where RG does not appear, both open surfaces recede at R0. Jj is the ion flux, and Yy is the mean number of sites cleared per ion on a fully blocked surface.
-/

open Real

namespace SteadySelectivityOfAGaasEtch

/-- The blocked fraction θ(t) = a/(a + k) · (1 − e^(−(a + k)t)) satisfies the rate equation dθ/dt = a(1 − θ) − kθ. -/
theorem blocked_fraction_satisfies_rate_equation (k a t theta : ℝ) (hk : 0 < k) (ha : 0 < a) (ht : 0 < t)
    (etheta : theta = a / (a + k) * (1 - exp ((-(a + k)) * t))) :
    deriv (fun t ↦ a / (a + k) * (1 - exp ((-(a + k)) * t))) t = a * (1 - theta) - k * theta := by
  subst etheta
  have hder : HasDerivAt (fun t ↦ a / (a + k) * (1 - exp ((-(a + k)) * t))) _ t :=
    (((hasDerivAt_id' _).const_mul (-(a + k))).exp.const_sub 1).const_mul (a / (a + k))
  rw [hder.deriv]
  field_simp
  ring

/-- The expression a/(a + k) · (1 − e^(−(a + k)t)) for the blocked fraction is zero at t = 0. -/
theorem blocked_fraction_zero_at_start (k a : ℝ) (hk : 0 < k) (ha : 0 < a) :
    a / (a + k) * (1 - exp ((-(a + k)) * 0)) = 0 := by
  norm_num

/-- For equal open-surface rates, the steady selectivity, written as the reciprocal of the open fraction 1 − aa/(aa + k), equals 1 + x·n·R0/(Ns·k). -/
theorem steady_selectivity_from_open_fraction (x n R0 Ns k aa : ℝ) (hx : 0 < x) (hn : 0 < n) (hR0 : 0 < R0) (hNs : 0 < Ns) (hk : 0 < k)
    (hne : 1 - aa / (aa + k) ≠ 0) (eaa : aa = x * n * R0 / Ns) :
    1 / (1 - aa / (aa + k)) = 1 + x * n * R0 / (Ns * k) := by
  subst eaa
  field_simp
  ring

/-- When the open surface of GaAs recedes at RG and that of the stop at R0, the steady selectivity equals RG/R0 + x·n·RG/(Ns·k). -/
theorem steady_selectivity_for_unequal_open_surface_rates (x n R0 Ns k RG aa : ℝ) (hx : 0 < x) (hn : 0 < n) (hR0 : 0 < R0) (hNs : 0 < Ns)
    (hk : 0 < k) (hRG : 0 < RG) (hne : R0 * (1 - aa / (aa + k)) ≠ 0)
    (eaa : aa = x * n * R0 / Ns) :
    RG / (R0 * (1 - aa / (aa + k))) = RG / R0 + x * n * RG / (Ns * k) := by
  subst eaa
  field_simp
  ring

/-- With the clearing rate Yy·Jj/Ns, the steady selectivity for equal open-surface rates, one plus the ratio of blocking rate to clearing rate, equals 1 + x·n·R0/(Yy·Jj). -/
theorem steady_selectivity_from_ion_flux_and_yield (x n R0 Ns Yy Jj aa : ℝ) (hx : 0 < x) (hn : 0 < n) (hR0 : 0 < R0) (hNs : 0 < Ns)
    (hYy : 0 < Yy) (hJj : 0 < Jj) (eaa : aa = x * n * R0 / Ns) :
    1 + aa / (Yy * Jj / Ns) = 1 + x * n * R0 / (Yy * Jj) := by
  subst eaa
  field_simp

end SteadySelectivityOfAGaasEtch
